import Mathlib

/-!
# Slope of the surface potential of a photogate in deep depletion

A photogate is an electrode on an ideal oxide over uniformly doped p-type silicon. The premises are planar electrostatics, the depletion approximation, and a prescribed sheet of stored electrons at the surface, with charge magnitude Qn per area.

The symbol cx is the oxide capacitance per area. The effective drive is v1 = Vg − Vfb − Qn/cx, with gate voltage Vg and flat-band voltage Vfb. The structure sets the voltage v0 = qεNa/cx², with elementary charge q, absolute silicon permittivity ε and acceptor density Na.

The voltage balance v1 = ψs + √(2·v0·ψs) gives the surface potential, relative to the neutral bulk, as ψs = v1 + v0 − S, where S = √(v0² + 2·v0·v1). The depletion capacitance per area is Cd = cx·v0/(S − v0). The theorems take these expressions for ψs and Cd as given and differentiate ψs with respect to v1 at fixed v0.
-/

open Real

namespace SlopeOfTheSurfacePotentialOf

/-- For positive v0 and v1, the derivative of the surface potential v1 + v0 − S with respect to the effective drive v1 is 1 − v0/S, where S = √(v0² + 2·v0·v1). -/
theorem surface_potential_slope (v0 v1 : ℝ) (hv0 : 0 < v0) (hv1 : 0 < v1) :
    deriv (fun v1 ↦ v1 + v0 - √(v0 ^ 2 + 2 * v0 * v1)) v1 = 1 - v0 / √(v0 ^ 2 + 2 * v0 * v1) := by
  have hder : HasDerivAt (fun v1 ↦ v1 + v0 - √(v0 ^ 2 + 2 * v0 * v1)) _ v1 :=
    ((hasDerivAt_id' _).add_const v0).fun_sub ((((hasDerivAt_id' _).const_mul (2 * v0)).const_add (v0 ^ 2)).sqrt (by positivity))
  rw [hder.deriv]
  ring

/-- For positive v0, v1 and cx, the derivative of the surface potential with respect to v1 equals the capacitive divider ratio cx/(cx + Cd), where Cd = cx·v0/(S − v0) is the depletion capacitance per area. The denominators S − v0 and cx + Cd are assumed nonzero. -/
theorem surface_potential_slope_eq_capacitive_divider (v0 v1 cx : ℝ) (hv0 : 0 < v0) (hv1 : 0 < v1) (hcx : 0 < cx)
    (hne : cx + cx * v0 / (√(v0 ^ 2 + 2 * v0 * v1) - v0) ≠ 0)
    (hne1 : √(v0 ^ 2 + 2 * v0 * v1) - v0 ≠ 0) :
    deriv (fun v1 ↦ v1 + v0 - √(v0 ^ 2 + 2 * v0 * v1)) v1 = cx / (cx + cx * v0 / (√(v0 ^ 2 + 2 * v0 * v1) - v0)) := by
  have hder : HasDerivAt (fun v1 ↦ v1 + v0 - √(v0 ^ 2 + 2 * v0 * v1)) _ v1 :=
    ((hasDerivAt_id' _).add_const v0).fun_sub ((((hasDerivAt_id' _).const_mul (2 * v0)).const_add (v0 ^ 2)).sqrt (by positivity))
  rw [hder.deriv]
  grind

end SlopeOfTheSurfacePotentialOf
